import Mathlib

/-!
# Growth rate and local time exponent of a metal–SiC reaction

A metal film on SiC reacts at constant temperature to form a silicide and carbon. Let x be the thickness of metal consumed after time t, with x = 0 at t = 0 and both reactants still present. Interface reaction and transport through the products act as resistances in series, modelled by dt/dx = 1/k + 2x/K, where k is the interface-limited speed and K the parabolic rate constant. In the theorems, u = k²t/K is the dimensionless time and th = kx/K the dimensionless thickness of metal consumed. The growth law then reads th + th² = u, and its positive root th = (√(1 + 4u) − 1)/2 is the form used in the theorems.
-/

open Real

namespace GrowthRateAndLocalTimeExponent

/-- For the growth law th = (√(1 + 4u) − 1)/2 at positive time, the derivative of the dimensionless consumed thickness with respect to dimensionless time is 1/(1 + 2th). -/
theorem deriv_scaled_thickness_wrt_scaled_time (u th : ℝ) (hu : 0 < u) (hne : 1 + 2 * th ≠ 0) (eth : th = (√(1 + 4 * u) - 1) / 2) :
    deriv (fun u ↦ (√(1 + 4 * u) - 1) / 2) u = 1 / (1 + 2 * th) := by
  subst eth
  have hder : HasDerivAt (fun u ↦ (√(1 + 4 * u) - 1) / 2) _ u :=
    (((((hasDerivAt_id' _).const_mul 4).const_add 1).sqrt (by positivity)).sub_const 1).div_const 2
  rw [hder.deriv]
  ring

/-- The local time exponent of the consumed metal thickness, (u/th)·dth/du, equals (1 + th)/(1 + 2th) at positive time. -/
theorem local_time_exponent_of_growth_law (u th : ℝ) (hu : 0 < u) (hne : th ≠ 0) (hne1 : 1 + 2 * th ≠ 0)
    (eth : th = (√(1 + 4 * u) - 1) / 2) :
    u * deriv (fun u ↦ (√(1 + 4 * u) - 1) / 2) u / th = (1 + th) / (1 + 2 * th) := by
  subst eth
  have hder : HasDerivAt (fun u ↦ (√(1 + 4 * u) - 1) / 2) _ u :=
    (((((hasDerivAt_id' _).const_mul 4).const_add 1).sqrt (by positivity)).sub_const 1).div_const 2
  rw [hder.deriv]
  grind

end GrowthRateAndLocalTimeExponent
